import Mathlib

/-!
# Upper ion energy for removing a modified layer with limited bulk sputtering

Argon ions of energy E remove the chlorinated layer on germanium and also sputter the bulk below. The yields per ion are Aₘ(√E − xm) for the layer and A₀(√E − xb) for the bulk, each above its threshold; x is √E, and xm and xb are the square roots of the two threshold energies, with xm < xb. The step ends when a fraction p of the modified sites is left, and L = ln(1/p). At most d bulk atoms may be lost per initially modified site, and q = d·Aₘ/(A₀·L). Under modified sites the bulk yield is reduced by the factor 1 − eta, with a constant shielding eta from 0 to 1, and ep = (1 − p)/L. For q + eta·ep < 1, the upper limit of √E is xb + q/(1 − q − eta·ep)·(xb − xm).
-/

open Real

namespace UpperIonEnergyForRemovingA

/-- The bulk-to-layer yield ratio, without its constant prefactor A₀/Aₘ, has the derivative (xb − xm)/(x − xm)² with respect to the square root of the ion energy. -/
theorem deriv_yield_ratio_wrt_sqrt_energy (x xb xm : ℝ) (hx : 0 < x) (hxb : 0 < xb) (hxm : 0 < xm) (hne : x - xm ≠ 0)
    (hne1 : (x - xm) ^ 2 ≠ 0) :
    deriv (fun x ↦ (x - xb) / (x - xm)) x = (xb - xm) / (x - xm) ^ 2 := by
  have hder : HasDerivAt (fun x ↦ (x - xb) / (x - xm)) _ x :=
    ((hasDerivAt_id' _).sub_const xb).fun_div ((hasDerivAt_id' _).sub_const xm) hne
  rw [hder.deriv]
  ring

/-- Without shielding, the upper limit of √E, (xb − q·xm)/(1 − q), equals the bulk threshold value xb plus q/(1 − q) times the threshold difference xb − xm. -/
theorem unshielded_limit_eq_threshold_add_margin (xb xm q : ℝ) (hxb : 0 < xb) (hxm : 0 < xm) (hq : 0 < q) (hne : 1 - q ≠ 0) :
    (xb - q * xm) / (1 - q) = xb + q / (1 - q) * (xb - xm) := by
  field_simp
  ring

/-- The coefficient of xb − xm in the upper limit of √E changes with the shielding eta at the rate ep·q/(1 − q)² at eta = 0. -/
theorem deriv_limit_coefficient_at_zero_shielding (q ep : ℝ) (hq : 0 < q) (hep : 0 < ep) (hne : 1 - q - 0 * ep ≠ 0)
    (hne1 : (1 - q) ^ 2 ≠ 0) :
    deriv (fun eta ↦ q / (1 - q - eta * ep)) 0 = ep * q / (1 - q) ^ 2 := by
  have hder : HasDerivAt (fun eta ↦ q / (1 - q - eta * ep)) _ 0 :=
    (hasDerivAt_const _ q).fun_div (((hasDerivAt_id' _).mul_const ep).const_sub (1 - q)) (by positivity)
  rw [hder.deriv]
  ring

/-- Between no shielding and complete shielding (eta = 1), the coefficient of xb − xm in the upper limit of √E shifts by its first-order value q·ep/(1 − q)² times (1 − q)/(1 − q − ep). -/
theorem full_shift_eq_first_order_shift_mul_factor (q ep : ℝ) (hq : 0 < q) (hep : 0 < ep) (hne : 1 - q - ep ≠ 0) (hne1 : 1 - q ≠ 0)
    (hne2 : (1 - q) ^ 2 ≠ 0) :
    q / (1 - q - ep) - q / (1 - q) = q * ep / (1 - q) ^ 2 * (1 - q) / (1 - q - ep) := by
  field_simp
  ring

/-- Written as (1 − exp(−L))/L, the quantity ep has the derivative (exp(−L)·(1 + L) − 1)/L² with respect to L, the logarithm of the inverse residue. -/
theorem deriv_ep_wrt_log_inverse_residue (L : ℝ) (hL : 0 < L) :
    deriv (fun L ↦ (1 - exp (-L)) / L) L = (exp (-L) * (1 + L) - 1) / L ^ 2 := by
  have hder : HasDerivAt (fun L ↦ (1 - exp (-L)) / L) _ L :=
    ((hasDerivAt_id' _).fun_neg.exp.const_sub 1).fun_div (hasDerivAt_id' _) (by positivity)
  rw [hder.deriv]
  ring

end UpperIonEnergyForRemovingA
